import Mathlib

/-!
# Identities for the Matsubara terms of the Drude bath correlation function

A harmonic bath in thermal equilibrium at inverse temperature β (ħ = 1) has the Drude spectral density J(ω) = 2λgω/(ω² + g²), with coupling strength λ > 0 and cutoff frequency g > 0. The real part of its correlation function is (1/π) ∫₀^∞ J(ω) coth(βω/2) cos ωt dω. Expanding coth(βω/2) in partial fractions introduces the Matsubara frequencies ν_k = 2πk/β, k = 1, 2, 3, …. The k-th Matsubara term of the integrand is proportional to h_k(ω) cos ωt, where h_k(ω) = ω²/[(ω² + g²)(ω² + ν_k²)]. The theorems are algebraic identities for h_k. In them, w is the bath frequency ω, g is the Drude cutoff frequency, and n is the Matsubara frequency ν_k, a positive real number.
-/

open Real

namespace IdentitiesForTheMatsubaraTermsOf

/-- At the frequency ω = √(gν_k), the geometric mean of the positive cutoff and Matsubara frequencies, h_k takes the value 1/(g + ν_k)². -/
theorem matsubara_term_value_at_geometric_mean (g n : ℝ) (hg : 0 < g) (hn : 0 < n) :
    (√(g * n)) ^ 2 / (((√(g * n)) ^ 2 + g ^ 2) * ((√(g * n)) ^ 2 + n ^ 2)) = 1 / (g + n) ^ 2 := by
  field_simp
  rw [Real.sq_sqrt (by positivity)]
  ring

/-- For positive ω, g and ν_k with ν_k² ≠ g², the function h_k has the partial-fraction form h_k(ω) = [ν_k²/(ω² + ν_k²) − g²/(ω² + g²)]/(ν_k² − g²). -/
theorem matsubara_term_partial_fractions (w g n : ℝ) (hw : 0 < w) (hg : 0 < g) (hn : 0 < n) (hne : n ^ 2 - g ^ 2 ≠ 0) :
    w ^ 2 / ((w ^ 2 + g ^ 2) * (w ^ 2 + n ^ 2)) = (n ^ 2 / (w ^ 2 + n ^ 2) - g ^ 2 / (w ^ 2 + g ^ 2)) / (n ^ 2 - g ^ 2) := by
  field_simp
  ring

end IdentitiesForTheMatsubaraTermsOf
